import Mathlib

/-!
# Heralded amplitudes, unitarity condition and fidelity for the Knill–Laflamme–Milburn nonlinear sign gate

A nonlinear sign gate negates an optical mode's two-photon amplitude. The signal (mode 1) and one ancilla photon (mode 2) enter a lossless linear network with unitary matrix u; other inputs are empty. The herald, one photon at output 2 and none at further outputs, multiplies the n-photon signal amplitude by cₙ: c₀ = u22, c₁ = u11·u22 + u12·u21, c₂ = u11·(u11·u22 + 2·u12·u21). Here ujk is the amplitude from input k to output j, real in the theorems; real variables x, y replace the creation operators of modes 1, 2. The gate requires c₀ = c₁ = −c₂ ≠ 0, giving u11 = 1−√2 and u12·u21 = √2·u22. In the unitarity theorems, s = |u22|, A is u's upper left 2×2 block, and d = |u12|−|u21|. In the fidelity theorem, s instead means −c₂/c₀ for devices with c₀ = c₁.
-/

open Real

namespace HeraldedAmplitudesUnitarityConditionAndFidelity

/-- The derivative with respect to y of the ancilla photon's output form u12·x + u22·y is u22. This coefficient of y is the heralded amplitude c₀ for an empty signal mode. -/
theorem ancilla_output_coefficient_eq_u22 (u12 u22 x y : ℝ) :
    deriv (fun y ↦ u12 * x + u22 * y) y = u22 := by
  have hder : HasDerivAt (fun y ↦ u12 * x + u22 * y) _ y :=
    ((hasDerivAt_id' _).const_mul u22).const_add (u12 * x)
  rw [hder.deriv]
  ring

/-- With u12·u21 replaced by (1 − u11)·u22, which is the condition c₁ = c₀, the two-photon amplitude c₂ equals u11·(2 − u11)·u22. -/
theorem two_photon_amplitude_when_c1_eq_c0 (u11 u22 : ℝ) :
    u11 * (u11 * u22 + 2 * (1 - u11) * u22) = u11 * (2 - u11) * u22 := by
  ring

/-- The unitarity expression 1 − Σ|Aⱼₖ|² + |det A|², written with the sign-gate values and without its term −d², equals (8 − 4√2)s² − 2√2·s + 2√2 − 2 for s = |u22| > 0. -/
theorem unitarity_expression_eq_quadratic (s : ℝ) (hs : 0 < s) :
    1 - (3 - 2 * √2) - s ^ 2 - 2 * √2 * s + (9 - 4 * √2) * s ^ 2 = (8 - 4 * √2) * s ^ 2 - 2 * √2 * s + 2 * √2 - 2 := by
  ring

/-- For s = |u22| > 0, the quadratic (8 − 4√2)s² − 2√2·s + 2√2 − 2 from the unitarity condition factorizes as (8 − 4√2)(s − 1/2)(s − 1/√2). -/
theorem unitarity_quadratic_factorization (s : ℝ) (hs : 0 < s) :
    (8 - 4 * √2) * s ^ 2 - 2 * √2 * s + 2 * √2 - 2 = (8 - 4 * √2) * (s - 1 / 2) * (s - 1 / √2) := by
  grind

/-- Take F = (3 + s)²/(4(3 + s²)), the fidelity of a controlled-sign gate built from two devices with c₀ = c₁ and s = −c₂/c₀ > 0, for an input with four equal logical amplitudes. Then 1 − F = 3(s − 1)²/(4(3 + s²)). -/
theorem controlled_sign_infidelity_formula (s : ℝ) (hs : 0 < s) :
    1 - (3 + s) ^ 2 / (4 * (3 + s ^ 2)) = 3 * (s - 1) ^ 2 / (4 * (3 + s ^ 2)) := by
  field_simp
  ring

end HeraldedAmplitudesUnitarityConditionAndFidelity
